import Mathlib

/-!
# Electron transfer between two oxide defects with a fast and a slow coordinate

An electron hops irreversibly from a donor to an acceptor defect in an oxide. A fast vibrational coordinate q and a slow polarization coordinate X, both classical, are scaled to unit force constants. UD and UA are the free energies with the electron on the donor and on the acceptor, with minima at (0, 0) and (qs, Xs) in (q, X). dG is the free energy of the acceptor minimum minus that of the donor minimum. q, X, qs, Xs and dG are positive.

At fixed X the transfer rate is k(X), and kk > 0 is its average over the equilibrium distribution of X on the donor, from which X starts. D > 0 is the Laplace transform, at p > 0, of ⟨k(0)k(t)⟩ − kk² for X diffusing on the donor surface without transfer. The decoupling closure gives the reactive flux its equilibrium shape in X at all times.
-/

open Real

namespace ElectronTransferBetweenTwoOxideDefects

/-- The free energy gap UA − UD between the acceptor and donor surfaces is linear in q and X, with slopes −qs and −Xs. -/
theorem energy_gap_linear_in_coordinates (q X qs Xs dG UA UD : ℝ) (hq : 0 < q) (hX : 0 < X) (hqs : 0 < qs) (hXs : 0 < Xs)
    (hdG : 0 < dG) (eUA : UA = (q - qs) ^ 2 / 2 + (X - Xs) ^ 2 / 2 + dG)
    (eUD : UD = q ^ 2 / 2 + X ^ 2 / 2) :
    UA - UD = qs ^ 2 / 2 + Xs ^ 2 / 2 + dG - qs * q - Xs * X := by
  subst eUD eUA
  ring

/-- At fixed X, the donor free energy at the surface crossing minus that at q = 0 is Xs²/(2qs²) times the squared distance of X from (qs²/2 + Xs²/2 + dG)/Xs. -/
theorem activation_energy_at_fixed_slow_coordinate (X qs Xs dG : ℝ) (hX : 0 < X) (hqs : 0 < qs) (hXs : 0 < Xs) (hdG : 0 < dG) :
    ((qs ^ 2 / 2 + Xs ^ 2 / 2 + dG - Xs * X) / qs) ^ 2 / 2 + X ^ 2 / 2 - X ^ 2 / 2 = Xs ^ 2 / (2 * qs ^ 2) * (X - (qs ^ 2 / 2 + Xs ^ 2 / 2 + dG) / Xs) ^ 2 := by
  field_simp
  ring

/-- Inserting the closure's Laplace transform v̂ of the lifetime density into (1 − v̂)/p, the transform of the probability that the electron is still on the donor, gives (1 + D/kk)/(p + kk + pD/kk). -/
theorem survival_transform_in_decoupling_closure (kk D p : ℝ) (hkk : 0 < kk) (hD : 0 < D) (hp : 0 < p) :
    (1 - kk / p / (1 + (kk ^ 2 / p + D) / kk)) / p = (1 + D / kk) / (p + kk + p * D / kk) := by
  field_simp
  ring

end ElectronTransferBetweenTwoOxideDefects
